import Mathlib

/-!
# Gaussian integrals over the Yukawa kernel: contact and far regimes

Consider two-electron integrals over the Yukawa kernel exp(−g·r₁₂)/r₁₂ in atomic units, with screening constant g > 0. Four normalised Gaussians share the exponent a > 0. One pair sits at the origin, the other on the z axis at distance r; z is an electron's coordinate along that axis. Each pair is a combination of a spherical unit-charge cloud of exponent 2a and its derivatives with respect to the centre, so the reduced exponent of the two clouds is also a. Put T = a·r² and U = g²/(4a). For large U, the Yukawa integral of two unit clouds has the leading term 2√(a/π)·exp(−T)/(2U), and their overlap is (a/π)^(3/2)·exp(−T). For tight functions (large a), the Yukawa and Coulomb integrals (p_z p_z|p_z s) are governed by the r-derivatives of exp(−g·r)/r and 1/r.
-/

open Real

namespace GaussianIntegralsOverTheYukawaKernel

/-- With U = g²/(4a), the prefactor 2√(a/π)/(2U) of the leading large-U Yukawa term equals 4π/g² times the prefactor (a/π)^(3/2) of the cloud overlap. -/
theorem contact_prefactor_eq_overlap_prefactor_mul (a g : ℝ) (ha : 0 < a) (hg : 0 < g) :
    2 * √(a / π) / (2 * (g ^ 2 / (4 * a))) = 4 * π / g ^ 2 * (√(a / π)) ^ 3 := by
  grind

/-- For positive r and z, differentiating the cloud profile exp(−2a(z − r)²) with respect to its centre r and dividing by 2√a multiplies the profile by 2√a·(z − r), the factor of a p_z s pair. -/
theorem centre_derivative_of_cloud_gives_pz_s_factor (r z a : ℝ) (hr : 0 < r) (hz : 0 < z) (ha : 0 < a) :
    deriv (fun r ↦ exp ((-2) * a * (z - r) ^ 2)) r / (2 * √a) = 2 * √a * (z - r) * exp ((-2) * a * (z - r) ^ 2) := by
  have hder : HasDerivAt (fun r ↦ exp ((-2) * a * (z - r) ^ 2)) _ r :=
    ((((hasDerivAt_id' _).const_sub z).fun_pow 2).const_mul ((-2) * a)).exp
  rw [hder.deriv]
  field_simp
  rw [Real.sq_sqrt (by positivity)]
  ring

/-- At a separation r > 0, the r-derivative of the Yukawa potential exp(−g·r)/r divided by that of the Coulomb potential 1/r equals (1 + g·r)·exp(−g·r). -/
theorem yukawa_to_coulomb_derivative_ratio (r g : ℝ) (hr : 0 < r) (hg : 0 < g) (hne : deriv (fun r ↦ 1 / r) r ≠ 0) :
    deriv (fun r ↦ exp ((-g) * r) / r) r / deriv (fun r ↦ 1 / r) r = (1 + g * r) * exp ((-g) * r) := by
  have hder1 : HasDerivAt (fun r ↦ exp ((-g) * r) / r) _ r :=
    ((hasDerivAt_id' _).const_mul (-g)).exp.fun_div (hasDerivAt_id' _) (by positivity)
  have hder2 : HasDerivAt (fun r ↦ 1 / r) _ r :=
    (hasDerivAt_const _ 1).fun_div (hasDerivAt_id' _) (by positivity)
  rw [hder1.deriv, hder2.deriv]
  field_simp
  ring

end GaussianIntegralsOverTheYukawaKernel
